import Mathlib

/-!
# Hydrogen build-up at the silicon interface during steam oxidation

Steam oxidizes silicon by Si + 2H₂O → SiO₂ + 2H₂. Water diffuses in and hydrogen out through a planar oxide of thickness X, in steady state, under Fick's and Henry's laws. Pressures inside the oxide are those of ideal gas in equilibrium with the dissolved gas. The interface consumes water irreversibly at the rate kk·wi per area.

The water and hydrogen pressures are a and b at the outer surface, wi and hi at the interface. The permeabilities qw (water) and qh (hydrogen) are diffusivity times solubility coefficient, and v = kk·X/qw is the dimensionless thickness.

Only in flux_for_linear_pressure_profile, a and b differ: a − b·z is the pressure of one gas at depth z below the outer surface, so b is its pressure drop per length. There dd is the diffusivity and ss the solubility coefficient.
-/

open Real

namespace HydrogenBuildUpAtTheSilicon

/-- For a pressure that falls linearly with depth, the Fick flux is the diffusivity times the solubility coefficient times the pressure drop per length. -/
theorem flux_for_linear_pressure_profile (z a b dd ss : ℝ) (hz : 0 < z) (ha : 0 < a) (hb : 0 < b) (hdd : 0 < dd) (hss : 0 < ss) :
    (-dd) * deriv (fun z ↦ ss * (a - b * z)) z = dd * ss * b := by
  have hder : HasDerivAt (fun z ↦ ss * (a - b * z)) _ z :=
    (((hasDerivAt_id' _).const_mul b).const_sub a).const_mul ss
  rw [hder.deriv]
  ring

/-- The sum of the water and hydrogen pressures at the interface, minus that at the outer surface, equals (qw/qh − 1) times the water pressure drop across the oxide. -/
theorem total_pressure_change_across_oxide (X a b qw qh kk hi wi : ℝ) (hX : 0 < X) (ha : 0 < a) (hb : 0 < b) (hqw : 0 < qw)
    (hqh : 0 < qh) (hkk : 0 < kk)
    (ehi : hi = b + qw * a / qh * (kk * X / qw) / (1 + kk * X / qw))
    (ewi : wi = a / (1 + kk * X / qw)) :
    wi + hi - a - b = (qw / qh - 1) * (a - wi) := by
  subst ewi ehi
  field_simp
  ring

/-- At zero oxide thickness, the derivative of the interface hydrogen pressure with respect to thickness is kk·a/qh. -/
theorem initial_slope_of_interface_hydrogen_pressure (a b qw qh kk : ℝ) (ha : 0 < a) (hb : 0 < b) (hqw : 0 < qw) (hqh : 0 < qh) (hkk : 0 < kk)
    (hne : 1 + kk * 0 / qw ≠ 0) :
    deriv (fun X ↦ b + qw * a / qh * (kk * X / qw) / (1 + kk * X / qw)) 0 = kk * a / qh := by
  have hder : HasDerivAt (fun X ↦ b + qw * a / qh * (kk * X / qw) / (1 + kk * X / qw)) _ 0 :=
    (((((hasDerivAt_id' _).const_mul kk).div_const qw).const_mul (qw * a / qh)).fun_div ((((hasDerivAt_id' _).const_mul kk).div_const qw).const_add 1) (by positivity)).const_add b
  rw [hder.deriv]
  field_simp
  ring

/-- The factor v/(1 + v), through which the hydrogen excess at the interface depends on the dimensionless thickness v, has the derivative 1/(1 + v)² with respect to v. -/
theorem deriv_of_saturation_factor (v : ℝ) (hv : 0 < v) :
    deriv (fun v ↦ v / (1 + v)) v = 1 / (1 + v) ^ 2 := by
  have hder : HasDerivAt (fun v ↦ v / (1 + v)) _ v :=
    (hasDerivAt_id' _).fun_div ((hasDerivAt_id' _).const_add 1) (by positivity)
  rw [hder.deriv]
  ring

/-- At the oxide thickness qw/kk, the hydrogen pressure at the interface exceeds that at the outer surface by qw·a/(2·qh). -/
theorem interface_hydrogen_pressure_at_half_ceiling_thickness (a b qw qh kk : ℝ) (ha : 0 < a) (hb : 0 < b) (hqw : 0 < qw) (hqh : 0 < qh) (hkk : 0 < kk) :
    b + qw * a / qh * (kk * (qw / kk) / qw) / (1 + kk * (qw / kk) / qw) = b + qw * a / (2 * qh) := by
  field_simp
  ring

/-- The hydrogen-to-water pressure ratio at the interface, divided by that at the outer surface, equals 1 + (kk·X/qw)·(1 + qw·a/(qh·b)). -/
theorem hydrogen_to_water_ratio_interface_over_surface (X a b qw qh kk hi wi : ℝ) (hX : 0 < X) (ha : 0 < a) (hb : 0 < b) (hqw : 0 < qw)
    (hqh : 0 < qh) (hkk : 0 < kk)
    (ehi : hi = b + qw * a / qh * (kk * X / qw) / (1 + kk * X / qw))
    (ewi : wi = a / (1 + kk * X / qw)) :
    hi / wi / (b / a) = 1 + kk * X / qw * (1 + qw * a / (qh * b)) := by
  subst ewi ehi
  field_simp
  ring

end HydrogenBuildUpAtTheSilicon
